import Mathlib

/-!
# Cross-Kerr phase and loss of a slow-light probe in the N scheme

A weak probe (transition 1–3) crosses a uniform slab of independent, stationary atoms, with resonant coupling (2–3) and detuned signal (2–4) beams. Assumed: steady state, first order in the probe, zero probe detuning, no 1–2 decoherence. Phase and loss formulas are premises.

G3, G4 are the population decay rates of states 3, 4; Oc, Os the coupling and signal Rabi frequencies; dd the probe's resonant intensity optical depth without other beams; De (y when positive) the signal's angular detuning, light minus line; rs = Os²/Oc²; Ws = G4 + rs·G3. The slab multiplies the probe field by exp(i·phis − As).

The estimates phi0s and A0s are the group delay dd·G3/Oc² times, respectively, minus state 2's light shift Os²/(4y) and its damping rate Os²·G4/(8y²). phi0s approximates phis when 4y² ≫ Ws²; A0s approximates As when additionally rs·G3 ≪ G4.
-/

open Real

namespace CrossKerrPhaseAndLossOf

/-- For a positive signal detuning y, minus the estimated phase phi0s divided by the estimated amplitude loss A0s equals 2y/G4. -/
theorem estimated_phase_to_loss_ratio (G3 G4 Oc Os dd y A0s phi0s : ℝ) (hG3 : 0 < G3) (hG4 : 0 < G4) (hOc : 0 < Oc)
    (hOs : 0 < Os) (hdd : 0 < dd) (hy : 0 < y)
    (eA0s : A0s = dd * G3 * G4 * Os ^ 2 / (8 * y ^ 2 * Oc ^ 2))
    (ephi0s : phi0s = (-dd) * G3 * Os ^ 2 / (4 * y * Oc ^ 2)) :
    (-phi0s) / A0s = 2 * y / G4 := by
  subst ephi0s eA0s
  field_simp
  ring

/-- For the Lorentzian probe response of full width Ws = G4 + rs·G3, minus the phase phis divided by the amplitude loss As equals 2·De/Ws. -/
theorem lorentzian_phase_to_loss_ratio (G3 G4 Oc Os dd De rs Ws As phis : ℝ) (hG3 : 0 < G3) (hG4 : 0 < G4) (hOc : 0 < Oc)
    (hOs : 0 < Os) (hdd : 0 < dd) (hne : 2 * (4 * De ^ 2 + Ws ^ 2) ≠ 0)
    (hne1 : 4 * De ^ 2 + Ws ^ 2 ≠ 0) (hne2 : As ≠ 0) (ers : rs = Os ^ 2 / Oc ^ 2)
    (eWs : Ws = G4 + rs * G3) (eAs : As = dd * rs * G3 * Ws / (2 * (4 * De ^ 2 + Ws ^ 2)))
    (ephis : phis = (-dd) * rs * G3 * De / (4 * De ^ 2 + Ws ^ 2)) :
    (-phis) / As = 2 * De / Ws := by
  subst ephis eAs eWs ers
  field_simp

/-- The expression 2·dd·G3²·δ²/Oc⁴, the amplitude loss to second order in the probe's offset δ from the transparency resonance, equals dd·rs²·G3²/(8y²) when the size of δ is the light shift Os²/(4y). -/
theorem second_order_transparency_loss_at_light_shift (G3 Oc Os dd y rs : ℝ) (hG3 : 0 < G3) (hOc : 0 < Oc) (hOs : 0 < Os) (hdd : 0 < dd)
    (hy : 0 < y) (ers : rs = Os ^ 2 / Oc ^ 2) :
    2 * dd * G3 ^ 2 * (Os ^ 2 / (4 * y)) ^ 2 / Oc ^ 4 = dd * rs ^ 2 * G3 ^ 2 / (8 * y ^ 2) := by
  subst ers
  ring

end CrossKerrPhaseAndLossOf
